import Mathlib

/-!
# Largest kurtosis of a hot–cold carrier mixture near the parabolic band

A hot and a cold population of non-degenerate carriers without drift share a band with the Kane dispersion ε(1 + gε) = ħ²k²/(2m). Here ε is the kinetic energy and g the non-parabolicity parameter; g = 0 is the parabolic band. The occupations are proportional to exp(−ε/u) for the hot and exp(−ε/v) for the cold population, so u and v are Boltzmann's constant times the respective temperature. Both are held fixed as g varies.

To first order in g, each population is taken as a parabolic one with the effective thermal energy u(1 + 5gu/2) or v(1 + 5gv/2). The kurtosis of the mixture is (3/5)⟨ε²⟩/⟨ε⟩². Its maximum over the number fraction of hot carriers, and the fraction at which it occurs, are written with these effective energies.
-/

open Real

namespace LargestKurtosisOfAHotCold

/-- The largest kurtosis of the mixture, written with the effective thermal energies, has the derivative 5(u − v)²(u + v)/(8uv) with respect to the non-parabolicity g at g = 0. -/
theorem deriv_largest_kurtosis_at_parabolic_band (u v : ℝ) (hu : 0 < u) (hv : 0 < v)
    (hne : 4 * (u * (1 + 5 * 0 * u / 2)) * (v * (1 + 5 * 0 * v / 2)) ≠ 0) :
    deriv (fun g ↦ (u * (1 + 5 * g * u / 2) + v * (1 + 5 * g * v / 2)) ^ 2 / (4 * (u * (1 + 5 * g * u / 2)) * (v * (1 + 5 * g * v / 2)))) 0 = 5 * (u - v) ^ 2 * (u + v) / (8 * u * v) := by
  have hder : HasDerivAt (fun g ↦ (u * (1 + 5 * g * u / 2) + v * (1 + 5 * g * v / 2)) ^ 2 / (4 * (u * (1 + 5 * g * u / 2)) * (v * (1 + 5 * g * v / 2)))) _ 0 :=
    ((((((((hasDerivAt_id' _).const_mul 5).mul_const u).div_const 2).const_add 1).const_mul u).fun_add ((((((hasDerivAt_id' _).const_mul 5).mul_const v).div_const 2).const_add 1).const_mul v)).fun_pow 2).fun_div ((((((((hasDerivAt_id' _).const_mul 5).mul_const u).div_const 2).const_add 1).const_mul u).const_mul 4).fun_mul ((((((hasDerivAt_id' _).const_mul 5).mul_const v).div_const 2).const_add 1).const_mul v)) (by positivity)
  rw [hder.deriv]
  field_simp
  ring

/-- The hot number fraction at which the kurtosis is largest, written with the effective thermal energies, has the derivative −5(u − v)uv/(2(u + v)²) with respect to the non-parabolicity g at g = 0. -/
theorem deriv_hot_fraction_at_largest_kurtosis_at_parabolic_band (u v : ℝ) (hu : 0 < u) (hv : 0 < v)
    (hne : u * (1 + 5 * 0 * u / 2) + v * (1 + 5 * 0 * v / 2) ≠ 0) :
    deriv (fun g ↦ v * (1 + 5 * g * v / 2) / (u * (1 + 5 * g * u / 2) + v * (1 + 5 * g * v / 2))) 0 = (-5) * (u - v) * u * v / (2 * (u + v) ^ 2) := by
  have hder : HasDerivAt (fun g ↦ v * (1 + 5 * g * v / 2) / (u * (1 + 5 * g * u / 2) + v * (1 + 5 * g * v / 2))) _ 0 :=
    ((((((hasDerivAt_id' _).const_mul 5).mul_const v).div_const 2).const_add 1).const_mul v).fun_div (((((((hasDerivAt_id' _).const_mul 5).mul_const u).div_const 2).const_add 1).const_mul u).fun_add ((((((hasDerivAt_id' _).const_mul 5).mul_const v).div_const 2).const_add 1).const_mul v)) (by positivity)
  rw [hder.deriv]
  field_simp
  ring

end LargestKurtosisOfAHotCold
